import Mathlib

/-!
# Impedance of a supply path in parallel with a decoupling capacitor

A load draws current from a node fed by two branches: a supply path with resistance R1 in series with inductance L, and a capacitor branch with capacitance C in series with resistance R2. The source voltage is constant, and the elements are lumped and linear. Z is the impedance seen by the load, with the two branches in parallel. s is the Laplace variable, taken as real. Where both series resistances are equal, R is their common value; in the identity for the branch impedances at resonance, R is √(L/C) instead. Resonance means the angular frequency 1/√(LC). rr is the ratio of each of two equal series resistances to √(L/C). The droop is the source voltage minus the node voltage.
-/

open Real

namespace ImpedanceOfASupplyPathIn

/-- The impedance of the two parallel branches equals a ratio of two polynomials in s, with numerator (R1 + sL)(1 + sR2C) and denominator 1 + s(R1 + R2)C + s²LC. -/
theorem parallel_impedance_eq_polynomial_ratio (L C R1 R2 s Z : ℝ) (hL : 0 < L) (hC : 0 < C) (hR1 : 0 < R1) (hR2 : 0 < R2) (hs : 0 < s)
    (eZ : Z = (R1 + s * L) * (R2 + 1 / (s * C)) / (R1 + R2 + s * L + 1 / (s * C))) :
    Z = (R1 + s * L) * (1 + s * R2 * C) / (1 + s * (R1 + R2) * C + s ^ 2 * L * C) := by
  subst eZ
  field_simp
  ring

/-- The derivative of the impedance numerator (R1 + sL)(1 + sR2C) with respect to s, taken at s = 0, is L + R1R2C. -/
theorem deriv_impedance_numerator_at_zero (L C R1 R2 : ℝ) (hL : 0 < L) (hC : 0 < C) (hR1 : 0 < R1) (hR2 : 0 < R2) :
    deriv (fun s ↦ (R1 + s * L) * (1 + s * R2 * C)) 0 = L + R1 * R2 * C := by
  have hder : HasDerivAt (fun s ↦ (R1 + s * L) * (1 + s * R2 * C)) _ 0 :=
    (((hasDerivAt_id' _).mul_const L).const_add R1).fun_mul ((((hasDerivAt_id' _).mul_const R2).mul_const C).const_add 1)
  rw [hder.deriv]
  ring

/-- If both series resistances equal R and the inductance is R²C, the impedance of the parallel branches equals R for every positive s. -/
theorem matched_impedance_eq_resistance (C R s : ℝ) (hC : 0 < C) (hR : 0 < R) (hs : 0 < s) :
    (R + s * (R ^ 2 * C)) * (R + 1 / (s * C)) / (R + R + s * (R ^ 2 * C) + 1 / (s * C)) = R := by
  field_simp
  ring

/-- If both series resistances equal R, the impedance differs from R by (L/C − R²) divided by the sum of the two branch impedances. -/
theorem equal_resistance_impedance_sub_resistance (L C R s : ℝ) (hL : 0 < L) (hC : 0 < C) (hR : 0 < R) (hs : 0 < s) :
    (R + s * L) * (R + 1 / (s * C)) / (R + R + s * L + 1 / (s * C)) - R = (L / C - R ^ 2) / (2 * R + s * L + 1 / (s * C)) := by
  field_simp
  ring

/-- The product of the squared impedance magnitudes of the two branches at resonance, (R1² + R²)(R2² + R²), equals R²(R1 + R2)² plus the square of R1R2 − R². -/
theorem branch_impedance_sq_product_at_resonance (R R1 R2 : ℝ) (hR : 0 < R) (hR1 : 0 < R1) (hR2 : 0 < R2) :
    (R1 ^ 2 + R ^ 2) * (R2 ^ 2 + R ^ 2) = R ^ 2 * (R1 + R2) ^ 2 + (R1 * R2 - R ^ 2) ^ 2 := by
  ring

/-- For a sinusoidal load current at resonance that swings between zero and a peak value, the mean droop rr/2 and the droop amplitude (1 + rr²)/(4rr) add up to (1 + 3rr²)/(4rr). All three are in units of the peak current times √(L/C). -/
theorem resonant_droop_mean_add_amplitude (rr : ℝ) (hrr : 0 < rr) :
    rr / 2 + (1 + rr ^ 2) / (4 * rr) = (1 + 3 * rr ^ 2) / (4 * rr) := by
  field_simp
  ring

end ImpedanceOfASupplyPathIn
